import Mathlib

/-!
# Trial modes of a DRAM cell on a resistive bitline

A uniform bitline with total resistance R and total capacitance C_b, without inductance or leakage, is open at x = 0. At x = 1 it connects through an access resistance R_a to a cell capacitor C_s. Here x is the position divided by the line length, and s is the time divided by R·C_b. Voltages are measured from the precharge voltage.

In a trial mode, the line voltage is cos(k·x)·exp(−k²·s) and the cell voltage is Uk·exp(−k²·s), both in units of the initial voltage at the open end. The number k > 0 is the wave number in x, q = R_a/R and r = C_s/C_b. The cell amplitude is Uk = cos k − q·k·sin k, and Fk = (1 − r·q·k²)·sin k + r·k·cos k is the left side of the characteristic equation Fk = 0.
-/

open Real

namespace TrialModesOfADramCell

/-- For the line profile cos(k·x), minus the x-derivative at x = 1 equals (cos k − Uk)/q. In scaled form, the current leaving the line equals the current through the access resistance. -/
theorem line_end_current_eq_access_current (k q Uk : ℝ) (hk : 0 < k) (hq : 0 < q) (eUk : Uk = cos k - q * k * sin k) :
    -deriv (fun x ↦ cos (k * x)) 1 = (cos k - Uk) / q := by
  subst eUk
  have hder : HasDerivAt (fun x ↦ cos (k * x)) _ 1 :=
    ((hasDerivAt_id' _).const_mul k).cos
  rw [hder.deriv]
  field_simp
  ring

/-- For the trial mode, the amplitude of the s-derivative of the cell voltage, −k²·Uk, minus the amplitude of the charging term, (cos k − Uk)/(q·r), equals −k·Fk/r. -/
theorem cell_charging_residual_eq_characteristic (k q r Fk Uk : ℝ) (hk : 0 < k) (hq : 0 < q) (hr : 0 < r)
    (eFk : Fk = (1 - r * q * k ^ 2) * sin k + r * k * cos k)
    (eUk : Uk = cos k - q * k * sin k) :
    (-k ^ 2) * Uk - (cos k - Uk) / (q * r) = (-k) * Fk / r := by
  subst eUk eFk
  field_simp
  ring

end TrialModesOfADramCell
